import Mathlib

/-!
# Poole and Poole–Frenkel barrier lowering for two Coulomb traps

An electron leaves a trap at x = 0 towards an empty neighbour at x = a, along the line joining them. Each empty trap is a point charge +q in a uniform dielectric of permittivity ε, and both attract the electron. A field of magnitude F pushes it towards the neighbour. With K = q²/(4πε), the Coulomb energy at distance r from an empty trap is −K/r.

The symbol u = x/a is the electron's position in units of the trap spacing, and s = √(qFa²/K) is the square root of the scaled field. The barrier lowering is counted from the zero-field depth of an isolated trap and includes the shift −K/a of the trap level by the neighbour. Its low-field (Poole) law is (K/a)(3 + s²/2), and its high-field (Poole–Frenkel) law is (K/a)·2s.
-/

open Real

namespace PooleAndPooleFrenkelBarrierLowering

/-- The combined Coulomb attraction of the two traps, in units of K/a, equals 4/(1 − 4v²), where v = u − 1/2 is the scaled displacement from the midpoint. -/
theorem two_trap_attraction_about_midpoint (u : ℝ) (hu : 0 < u) (hne : 1 - u ≠ 0) (hne1 : 1 - 4 * (u - 1 / 2) ^ 2 ≠ 0) :
    1 / u + 1 / (1 - u) = 4 / (1 - 4 * (u - 1 / 2) ^ 2) := by
  grind

/-- The Poole lowering minus the Poole–Frenkel lowering, in units of K/a, equals (s − 2)²/2 + 1. -/
theorem poole_minus_poole_frenkel_lowering_eq_square_add_one (s : ℝ) (hs : 0 < s) :
    3 + s ^ 2 / 2 - 2 * s = (s - 2) ^ 2 / 2 + 1 := by
  ring

end PooleAndPooleFrenkelBarrierLowering
